import Mathlib

/-!
# Relative error of Mitchell's logarithmic multiplier

Mitchell's multiplier adds approximate binary logarithms of two nonzero unsigned integers. Each operand is written as 2^k (1 + x), where k is the position of its highest set bit and x is its fraction, 0 ≤ x < 1. The multiplier replaces log₂(1 + x) by x, and 2^f by 1 + f for the fraction f of the summed logarithms.

The relative error, (true product − approximate product) / true product, is a product of two factors, one per operand. The factor is x/(1 + x) if the two operand fractions add up to less than 1 (no carry), and (1 − x)/(1 + x) otherwise (carry). If the fractions add up to exactly 1, they are x and 1 − x, and the relative error is x(1 − x)/((1 + x)(2 − x)).
-/

open Real

namespace RelativeErrorOfMitchellSLogarithmic

/-- For x > 0, the derivative of the no-carry error factor x/(1 + x) with respect to the fraction x is 1/(1 + x)². -/
theorem deriv_error_factor_no_carry (x : ℝ) (hx : 0 < x) :
    deriv (fun x ↦ x / (1 + x)) x = 1 / (1 + x) ^ 2 := by
  have hder : HasDerivAt (fun x ↦ x / (1 + x)) _ x :=
    (hasDerivAt_id' _).fun_div ((hasDerivAt_id' _).const_add 1) (by positivity)
  rw [hder.deriv]
  ring

/-- For x > 0, the derivative of the carry error factor (1 − x)/(1 + x) with respect to the fraction x is −2/(1 + x)². -/
theorem deriv_error_factor_carry (x : ℝ) (hx : 0 < x) :
    deriv (fun x ↦ (1 - x) / (1 + x)) x = (-2) / (1 + x) ^ 2 := by
  have hder : HasDerivAt (fun x ↦ (1 - x) / (1 + x)) _ x :=
    ((hasDerivAt_id' _).const_sub 1).fun_div ((hasDerivAt_id' _).const_add 1) (by positivity)
  rw [hder.deriv]
  ring

/-- For operand fractions x and 1 − x, the denominator (1 + x)(2 − x) of the relative error equals 2 plus the product of the two fractions. -/
theorem error_denominator_of_fractions_sum_one (x : ℝ) (hx : 0 < x) :
    (1 + x) * (2 - x) = 2 + x * (1 - x) := by
  ring

end RelativeErrorOfMitchellSLogarithmic
